import Mathlib

/-!
# Edge placement in multipass mask writing with two-valued errors

A mask edge is written in passes of equal dose, all with the same Gaussian blur, and prints where the summed dose is half the full dose. Each pass is shifted by its own error, +p or −p, plus an error common to all passes, +w or −w. The lengths p and w are positive. All signs are independent and equally likely, so the individual variance is p² and the common variance is w².

With two passes, the edge prints at the mean of the two shifts. The eight equally likely states put it at ±(w + p) and ±(w − p), once each, and at ±w, twice each, with mean zero.

A residual is a pass's shift minus the mean shift of all passes; the common error cancels from it. For three passes with individual errors (+p, +p, −p), the mean individual error is p/3.
-/

open Real

namespace EdgePlacementInMultipassMaskWriting

/-- The mean square of the eight edge positions of the two-pass model, which is their variance, equals w² + p²/2: the common variance plus half the individual variance. -/
theorem two_pass_edge_position_variance (p w : ℝ) (hp : 0 < p) (hw : 0 < w) :
    (2 * (w + p) ^ 2 + 2 * (w - p) ^ 2 + 4 * w ^ 2) / 8 = w ^ 2 + p ^ 2 / 2 := by
  ring

/-- For three passes with individual errors (+p, +p, −p), the residuals p − p/3 (twice) and −p − p/3 (once) have mean cube −16p³/27. -/
theorem three_pass_mean_cubed_residual (p : ℝ) (hp : 0 < p) :
    (2 * (p - p / 3) ^ 3 + ((-p) - p / 3) ^ 3) / 3 = (-16) * p ^ 3 / 27 := by
  ring

end EdgePlacementInMultipassMaskWriting
